import Mathlib

/-!
# Defect freezing in a block copolymer film: relaxation during a linear cooling ramp

A block copolymer film cools at the constant rate rv from the starting temperature Tv, so its absolute temperature at time tv is T = Tv − rv·tv. Defects are assumed to be removed independently at the rate λ = q·exp(−x), where q is the rate prefactor, x = Ev/(kv·T), Ev is the activation energy for removal and kv is Boltzmann's constant. The time τ = kv·T²/(Ev·rv) is the local time scale on which cooling reduces λ by a factor e. The product ρ = λτ counts the relaxation times 1/λ that fit into τ, and Λ = q·Ev/(kv·rv) is a dimensionless measure of how slow the ramp is. The freezing point is defined by ρ = 1. In the last theorem, x is its value at freezing and v is the further increase of Ev/(kv·T) below the freezing temperature. All variables are positive.
-/

open Real

namespace DefectFreezingInABlockCopolymer

/-- On the linear ramp T = Tv − rv·tv, wherever T is nonzero, the derivative of Ev/(kv·T) with respect to the time tv is Ev·rv/(kv·T²), which is 1/τ. -/
theorem time_derivative_of_reduced_barrier_on_linear_ramp (Tv Ev kv rv tv : ℝ) (hTv : 0 < Tv) (hEv : 0 < Ev) (hkv : 0 < kv) (hrv : 0 < rv)
    (htv : 0 < tv) (hne : kv * (Tv - rv * tv) ≠ 0) (hne1 : kv * (Tv - rv * tv) ^ 2 ≠ 0) :
    deriv (fun tv ↦ Ev / (kv * (Tv - rv * tv))) tv = Ev * rv / (kv * (Tv - rv * tv) ^ 2) := by
  have hder : HasDerivAt (fun tv ↦ Ev / (kv * (Tv - rv * tv))) _ tv :=
    (hasDerivAt_const _ Ev).fun_div ((((hasDerivAt_id' _).const_mul rv).const_sub Tv).const_mul kv) hne
  rw [hder.deriv]
  field_simp
  ring

/-- With T = Ev/(kv·x), the product ρ of the removal rate q·exp(−x) and the time scale kv·T²/(Ev·rv) equals Λ·exp(−x)/x², where Λ = q·Ev/(kv·rv). -/
theorem removal_rate_times_ramp_time_scale_in_dimensionless_form (x q Ev kv rv : ℝ) (hx : 0 < x) (hq : 0 < q) (hEv : 0 < Ev) (hkv : 0 < kv) (hrv : 0 < rv) :
    q * exp (-x) * kv * (Ev / (kv * x)) ^ 2 / (Ev * rv) = q * Ev / (kv * rv) * exp (-x) / x ^ 2 := by
  field_simp

/-- With Λ written as x²·exp(x), as the freezing condition at x requires, the value ρ = Λ·exp(−(x + v))/(x + v)² at a distance v > 0 past the freezing point equals exp(−v)/(1 + v/x)². -/
theorem relaxation_count_below_freezing_temperature (x v : ℝ) (hx : 0 < x) (hv : 0 < v) :
    x ^ 2 * exp x * exp (-(x + v)) / (x + v) ^ 2 = exp (-v) / (1 + v / x) ^ 2 := by
  simp only [Real.exp_add, Real.exp_sub, Real.exp_neg]
  field_simp

end DefectFreezingInABlockCopolymer
